import Mathlib

/-!
# Equivalent peak time of a triangular temperature spike: substitution and polynomial identities

The absolute temperature T rises linearly to a peak Tₚ and falls linearly back. The rate coefficient or diffusivity is proportional to exp(−E/(RT)), with constant activation energy E > 0 and gas constant R. The equivalent hold at Tₚ has the same time integral of this coefficient. With ε = RTₚ/E and the scaled variable u = (E/R)(1/T − 1/Tₚ), which is positive below the peak, T/Tₚ = 1/(1 + εu), and the hold time is proportional to the integral of exp(−u)/(1 + εu)² over u. The factor 1/(1 + εu)² is compared with its first- and second-order expansions in εu.

In the derivative theorem, w is ε and the derivative is taken with respect to u. In the two polynomial identities, w is the product εu = Tₚ/T − 1.
-/

open Real

namespace EquivalentPeakTimeOfATriangular

/-- For u > 0 and w = RTₚ/E > 0, the derivative of the temperature ratio T/Tₚ = 1/(1 + wu) with respect to u is −w/(1 + wu)². -/
theorem deriv_temperature_ratio_wrt_scaled_variable (u w : ℝ) (hu : 0 < u) (hw : 0 < w) :
    deriv (fun u ↦ 1 / (1 + w * u)) u = (-w) / (1 + w * u) ^ 2 := by
  have hder : HasDerivAt (fun u ↦ 1 / (1 + w * u)) _ u :=
    (hasDerivAt_const _ 1).fun_div (((hasDerivAt_id' _).const_mul w).const_add 1) (by positivity)
  rw [hder.deriv]
  ring

/-- For w = εu > 0, the first-order expansion 1 − 2w of the factor 1/(1 + w)², multiplied by (1 + w)², equals 1 − 3w² − 2w³. -/
theorem first_order_expansion_times_square (w : ℝ) (hw : 0 < w) :
    (1 - 2 * w) * (1 + w) ^ 2 = 1 - 3 * w ^ 2 - 2 * w ^ 3 := by
  ring

/-- For w = εu > 0, the second-order expansion 1 − 2w + 3w² of the factor 1/(1 + w)², multiplied by (1 + w)², equals 1 + 4w³ + 3w⁴. -/
theorem second_order_expansion_times_square (w : ℝ) (hw : 0 < w) :
    (1 - 2 * w + 3 * w ^ 2) * (1 + w) ^ 2 = 1 + 4 * w ^ 3 + 3 * w ^ 4 := by
  ring

end EquivalentPeakTimeOfATriangular
